import Mathlib

/-!
# Exponent identities for the creep of a pinned elastic wall

An elastic wall with dd internal dimensions is pinned by disorder and driven by a weak uniform force. Its equilibrium displacements over a distance L scale as L^zq, where zq is the roughness exponent. The wall creeps by nucleation. The barrier of a nucleus of size L at zero drive is assumed to scale like its elastic energy, as L^ths with energy exponent ths = dd − 2 + 2·zq. The work done by the drive scales as L^(dd + zq). The maximum of barrier minus work then scales as the drive to the power −mus, with creep exponent mus = ths/(2 − zq). For random-field disorder, balancing pinning energy against elastic energy gives the roughness exponent (4 − dd)/3, taken here as an input. The theorems are algebraic identities among these exponents, with dd treated as a positive real number.
-/

open Real

namespace ExponentIdentitiesForTheCreepOf

/-- For positive dd and zq, with zq ≠ 2 and 1 + mus ≠ 0, the ratio of the energy exponent ths to the exponent dd + zq of the drive's work equals mus/(1 + mus), where mus is the creep exponent. -/
theorem energy_to_work_exponent_ratio_eq_creep_exponent_fraction (dd zq ths mus : ℝ) (hdd : 0 < dd) (hzq : 0 < zq) (hne : 2 - zq ≠ 0) (hne1 : 1 + mus ≠ 0)
    (eths : ths = dd - 2 + 2 * zq) (emus : mus = ths / (2 - zq)) :
    ths / (dd + zq) = mus / (1 + mus) := by
  subst emus eths
  grind

/-- With the random-field roughness exponent zq = (4 − dd)/3, the energy exponent dd − 2 + 2·zq equals (dd + 2)/3. -/
theorem random_field_energy_exponent (dd : ℝ) (hdd : 0 < dd) :
    dd - 2 + 2 * (4 - dd) / 3 = (dd + 2) / 3 := by
  ring

/-- With the random-field roughness exponent zq = (4 − dd)/3, the denominator 2 − zq of the creep exponent equals (dd + 2)/3. -/
theorem random_field_creep_exponent_denominator (dd : ℝ) (hdd : 0 < dd) :
    2 - (4 - dd) / 3 = (dd + 2) / 3 := by
  ring

end ExponentIdentitiesForTheCreepOf
